import Mathlib

/-!
# Anharmonic vibrational partition function: occupations, degenerate bends and the first-order correction

In second-order vibrational perturbation theory without resonances, a molecule's level is a ground-state energy, plus fundamentals times quantum numbers, plus an anharmonic remainder W. Without W the modes are independent, with geometric weights. To first order in W, the logarithm of the partition function q gains terms −C·n·n′/kT, where C combines anharmonic constants and n, n′ are mean occupations.

Here s is the thermal energy kT; p and r are fundamentals (as energies), with occupations n(p) = 1/(exp(p/s) − 1) and likewise n(r); z = exp(−p/s) is the Boltzmann factor of one quantum. For a doubly degenerate bend with quantum number v and vibrational angular momentum l, vp = (v + l)/2 and vm = (v − l)/2, while xa and ga are the anharmonic constants multiplying (v + 1)² and l² in the level energy.
-/

open Real

namespace AnharmonicVibrationalPartitionFunctionOccupationsDegenerate

/-- For positive z ≠ 1, the expression (1 − z)·z·d/dz[1/(1 − z)], which gives the mean quantum number of a nondegenerate mode when W is dropped, equals z/(1 − z). -/
theorem mean_occupation_from_geometric_sum_derivative (z : ℝ) (hz : 0 < z) (hne : 1 - z ≠ 0) :
    (1 - z) * z * deriv (fun z ↦ 1 / (1 - z)) z = z / (1 - z) := by
  have hder : HasDerivAt (fun z ↦ 1 / (1 - z)) _ z :=
    (hasDerivAt_const _ 1).fun_div ((hasDerivAt_id' _).const_sub 1) hne
  rw [hder.deriv]
  field_simp
  ring

/-- With v = vp + vm and l = vp − vm, the bend's own part of W, xa·v(v − 1) + ga·(l² − v), equals (xa + ga)·[vp(vp − 1) + vm(vm − 1)] plus the cross term 2(xa − ga)·vp·vm. This is stated for positive xa, ga, vp and vm. -/
theorem degenerate_bend_anharmonic_term_splits_into_two_modes (xa ga vp vm : ℝ) (hxa : 0 < xa) (hga : 0 < ga) (hvp : 0 < vp) (hvm : 0 < vm) :
    xa * (vp + vm) * (vp + vm - 1) + ga * ((vp - vm) ^ 2 - (vp + vm)) = (xa + ga) * (vp * (vp - 1) + vm * (vm - 1)) + 2 * (xa - ga) * vp * vm := by
  ring

/-- For positive thermal energy s and fundamental p, the occupation n = n(p) satisfies s·dn/ds = y·n, where y = (p/s)(1 + n). -/
theorem temperature_derivative_of_occupation (s p : ℝ) (hs : 0 < s) (hp : 0 < p) (hne : exp (p / s) - 1 ≠ 0) :
    s * deriv (fun s ↦ 1 / (exp (p / s) - 1)) s = p / s * (1 + 1 / (exp (p / s) - 1)) / (exp (p / s) - 1) := by
  have hder : HasDerivAt (fun s ↦ 1 / (exp (p / s) - 1)) _ s :=
    (hasDerivAt_const _ 1).fun_div (((hasDerivAt_const _ p).fun_div (hasDerivAt_id' _) (by positivity)).exp.sub_const 1) hne
  rw [hder.deriv]
  field_simp
  ring

/-- For positive s, p and r, applying s²·d/ds to −n(p)·n(r)/s, a first-order term of ln q per unit coefficient C, gives the corresponding internal-energy term n(p)·n(r)·(1 − y(p) − y(r)). Here y(p) = (p/s)(1 + n(p)), and likewise y(r). -/
theorem internal_energy_correction_term_for_mode_pair (s p r : ℝ) (hs : 0 < s) (hp : 0 < p) (hr : 0 < r)
    (hne : s * (exp (p / s) - 1) * (exp (r / s) - 1) ≠ 0)
    (hne1 : (exp (p / s) - 1) * (exp (r / s) - 1) ≠ 0) (hne2 : exp (p / s) - 1 ≠ 0)
    (hne3 : exp (r / s) - 1 ≠ 0) :
    s ^ 2 * deriv (fun s ↦ (-1) / (s * (exp (p / s) - 1) * (exp (r / s) - 1))) s = (1 - p / s * (1 + 1 / (exp (p / s) - 1)) - r / s * (1 + 1 / (exp (r / s) - 1))) / ((exp (p / s) - 1) * (exp (r / s) - 1)) := by
  have hder : HasDerivAt (fun s ↦ (-1) / (s * (exp (p / s) - 1) * (exp (r / s) - 1))) _ s :=
    (hasDerivAt_const _ (-1)).fun_div (((hasDerivAt_id' _).fun_mul (((hasDerivAt_const _ p).fun_div (hasDerivAt_id' _) (by positivity)).exp.sub_const 1)).fun_mul (((hasDerivAt_const _ r).fun_div (hasDerivAt_id' _) (by positivity)).exp.sub_const 1)) hne
  rw [hder.deriv]
  field_simp
  ring

end AnharmonicVibrationalPartitionFunctionOccupationsDegenerate
